import Mathlib

/-!
# Biaxial and effective shear moduli of a coherently strained cubic film

A linearly elastic cubic film on a rigid substrate has strain e in every in-plane direction. Its traction-free surface has unit normal n, referred to the cube axes. Kk is the bulk modulus K, Gg the orientation-dependent effective shear modulus G, and Msym the biaxial modulus M (energy density Me²). Z = C₄₄/C′ is the Zener ratio, with C′ = (C₁₁−C₁₂)/2.

Taken as given are M = (3K/2)[3−3K/(K+4G/3)] and the orientation formula
G/C′ = 1 + 3d[ZP+d(Z−4)Q]/(Z²−4ZdP+12d²Q),
where d = Z−1, P = n₁²n₂²+n₂²n₃²+n₃²n₁² (written Pp or Psym) and Q = n₁²n₂²n₃² (written Qq or Qsym).

The variables x1, x2, x3 are n₁², n₂², n₃²; y1 and y2 are 2n₁² and 2n₂². On the arc of normals n = (sinθ/√2, sinθ/√2, cosθ), uu is u = sin²θ and gfam is the closed form of G/C′.
-/

open Real

namespace BiaxialAndEffectiveShearModuliOf

/-- For positive K and G, the biaxial modulus satisfies 1/M = 2/(9K) + 1/(6G). -/
theorem inverse_biaxial_modulus_eq_bulk_plus_shear_terms (Kk Gg Msym : ℝ) (hKk : 0 < Kk) (hGg : 0 < Gg) (hne : Msym ≠ 0)
    (eMsym : Msym = 3 * Kk * (3 - 3 * Kk / (Kk + 4 * Gg / 3)) / 2) :
    1 / Msym = 2 / (9 * Kk) + 1 / (6 * Gg) := by
  subst eMsym
  field_simp
  ring

/-- On (110), where P = 1/4 and Q = 0, the orientation formula gives G/C′ = (1 + 3Z)/4, that is, G = (C′ + 3C₄₄)/4. -/
theorem effective_shear_modulus_on_110 (Z : ℝ) (hZ : 0 < Z) (hne : Z ^ 2 - 4 * Z * (Z - 1) * (1 / 4) + 12 * (Z - 1) ^ 2 * 0 ≠ 0) :
    1 + 3 * (Z - 1) * (Z * (1 / 4) + (Z - 1) * (Z - 4) * 0) / (Z ^ 2 - 4 * Z * (Z - 1) * (1 / 4) + 12 * (Z - 1) ^ 2 * 0) = (1 + 3 * Z) / 4 := by
  grind

/-- On (111), where P = 1/3 and Q = 1/27, the orientation formula gives G/C′ = Z, that is, G = C₄₄. -/
theorem effective_shear_modulus_on_111 (Z : ℝ) (hZ : 0 < Z)
    (hne : Z ^ 2 - 4 * Z * (Z - 1) * (1 / 3) + 12 * (Z - 1) ^ 2 * (1 / 27) ≠ 0) :
    1 + 3 * (Z - 1) * (Z * (1 / 3) + (Z - 1) * (Z - 4) * (1 / 27)) / (Z ^ 2 - 4 * Z * (Z - 1) * (1 / 3) + 12 * (Z - 1) ^ 2 * (1 / 27)) = Z := by
  grind

/-- On the arc of normals, where P = u − 3u²/4 and Q = u²(1 − u)/4, the orientation formula reduces to G/C′ = Z − Zd(1 − 3u/2)²/[Z − 3du(1 − u)], for positive Z and u and nonzero denominators. -/
theorem effective_shear_modulus_on_arc (Z uu gfam : ℝ) (hZ : 0 < Z) (huu : 0 < uu) (hne : Z - 3 * (Z - 1) * uu * (1 - uu) ≠ 0)
    (hne1 : Z ^ 2 - 4 * Z * (Z - 1) * (uu - 3 * uu ^ 2 / 4) + 12 * (Z - 1) ^ 2 * (uu ^ 2 * (1 - uu) / 4) ≠ 0)
    (egfam : gfam = Z - Z * (Z - 1) * (1 - 3 * uu / 2) ^ 2 / (Z - 3 * (Z - 1) * uu * (1 - uu))) :
    1 + 3 * (Z - 1) * (Z * (uu - 3 * uu ^ 2 / 4) + (Z - 1) * (Z - 4) * (uu ^ 2 * (1 - uu) / 4)) / (Z ^ 2 - 4 * Z * (Z - 1) * (uu - 3 * uu ^ 2 / 4) + 12 * (Z - 1) ^ 2 * (uu ^ 2 * (1 - uu) / 4)) = gfam := by
  subst egfam
  grind

/-- On (113), where P = 19/121 and Q = 9/1331, the orientation formula gives G/C′ = Z(3Z + 118)/(67Z + 54). -/
theorem effective_shear_modulus_on_113 (Z : ℝ) (hZ : 0 < Z)
    (hne : Z ^ 2 - 4 * Z * (Z - 1) * (19 / 121) + 12 * (Z - 1) ^ 2 * (9 / 1331) ≠ 0) :
    1 + 3 * (Z - 1) * (Z * (19 / 121) + (Z - 1) * (Z - 4) * (9 / 1331)) / (Z ^ 2 - 4 * Z * (Z - 1) * (19 / 121) + 12 * (Z - 1) ^ 2 * (9 / 1331)) = Z * (3 * Z + 118) / (67 * Z + 54) := by
  grind

/-- At fixed K, the logarithmic sensitivity (G/M) ∂M/∂G of the biaxial modulus equals κ/(1 + κ), where κ = 3K/(4G). -/
theorem sensitivity_of_biaxial_modulus_to_shear_modulus (Kk Gg Msym : ℝ) (hKk : 0 < Kk) (hGg : 0 < Gg) (hne : Msym ≠ 0)
    (eMsym : Msym = 3 * Kk * (3 - 3 * Kk / (Kk + 4 * Gg / 3)) / 2) :
    Gg * deriv (fun Gg ↦ 3 * Kk * (3 - 3 * Kk / (Kk + 4 * Gg / 3)) / 2) Gg / Msym = 3 * Kk / (4 * Gg) / (1 + 3 * Kk / (4 * Gg)) := by
  subst eMsym
  have hder : HasDerivAt (fun Gg ↦ 3 * Kk * (3 - 3 * Kk / (Kk + 4 * Gg / 3)) / 2) _ Gg :=
    ((((hasDerivAt_const _ (3 * Kk)).fun_div ((((hasDerivAt_id' _).const_mul 4).div_const 3).const_add Kk) (by positivity)).const_sub 3).const_mul (3 * Kk)).div_const 2
  rw [hder.deriv]
  field_simp
  ring

/-- For a unit normal with n₁ and n₂ nonzero, Σnᵢ⁶ − (Σnᵢ⁴)², the variance of the numbers nᵢ² taken with weights nᵢ², equals P + 3Q − 4P². -/
theorem variance_of_squared_normal_components_in_invariants (y1 y2 x1 x2 x3 Psym Qsym : ℝ) (hy1 : 0 < y1) (hy2 : 0 < y2) (ex1 : x1 = y1 / 2)
    (ex2 : x2 = y2 / 2) (ex3 : x3 = 1 - x1 - x2) (ePsym : Psym = x1 * x2 + x2 * x3 + x3 * x1)
    (eQsym : Qsym = x1 * x2 * x3) :
    x1 ^ 3 + x2 ^ 3 + x3 ^ 3 - (x1 ^ 2 + x2 ^ 2 + x3 ^ 2) ^ 2 = Psym + 3 * Qsym - 4 * Psym ^ 2 := by
  subst eQsym ePsym ex3 ex2 ex1
  ring

/-- For positive P and Q, the orientation formula for G/C′ takes the value 0 at Z = 0. The equation is written with 1 added to both sides. -/
theorem orientation_formula_vanishes_at_zero_zener_ratio (Pp Qq : ℝ) (hPp : 0 < Pp) (hQq : 0 < Qq)
    (hne : 0 ^ 2 - 4 * 0 * (0 - 1) * Pp + 12 * (0 - 1) ^ 2 * Qq ≠ 0) :
    1 + 3 * (0 - 1) * (0 * Pp + (0 - 1) * (0 - 4) * Qq) / (0 ^ 2 - 4 * 0 * (0 - 1) * Pp + 12 * (0 - 1) ^ 2 * Qq) + 1 = 1 := by
  field_simp
  ring

end BiaxialAndEffectiveShearModuliOf
